import Mathlib

/-!
# Energy of a coplanar spin determinant for triangular H₃ in the Hubbard model

Three electrons occupy an equilateral triangle of hydrogen-like centres with one orthonormal orbital each. The Hubbard Hamiltonian has hopping matrix element −tt between sites and on-site repulsion UU, with tt and UU positive. From the ring orbitals g₀, g₊, g₋ and spin functions α, β, a determinant is built with spinors u g₀α + v g₊β, v g₋α + u g₀β and (g₊α + g₋β)/√2. Here u = cos(th/2), v = sin(th/2), and th is the mixing angle, physically at most π/2 and taken positive.

The three site magnetisation vectors (twice each site's mean spin, in units of ħ) are coplanar, at mutual angles of 120°. Their common length is mloc = (1 + 2 sin th)/3. The determinant's total energy is Ecl = −3 tt cos th + UU (1 − sin th)(2 + sin th)/3. Both expressions are taken as premises.
-/

open Real

namespace EnergyOfACoplanarSpinDeterminant

/-- The total energy Ecl equals the hopping energy −3 tt cos th plus the repulsion energy (3/4) UU (1 − mloc²), where mloc is the length of the site magnetisation vector. -/
theorem energy_in_terms_of_site_magnetisation (th tt UU Ecl mloc : ℝ) (hth : 0 < th) (htt : 0 < tt) (hUU : 0 < UU)
    (eEcl : Ecl = (-3) * tt * cos th + UU * (1 - sin th) * (2 + sin th) / 3)
    (emloc : mloc = (1 + 2 * sin th) / 3) :
    Ecl = (-3) * tt * cos th + 3 * UU * (1 - mloc ^ 2) / 4 := by
  subst emloc eEcl
  ring

/-- At fixed tt and UU, the derivative of the total energy with respect to the mixing angle th is 3 tt sin th − UU (1 + 2 sin th)(cos th)/3. -/
theorem energy_derivative_with_respect_to_mixing_angle (th tt UU : ℝ) (hth : 0 < th) (htt : 0 < tt) (hUU : 0 < UU) :
    deriv (fun th ↦ (-3) * tt * cos th + UU * (1 - sin th) * (2 + sin th) / 3) th = 3 * tt * sin th - UU * (1 + 2 * sin th) * cos th / 3 := by
  have hder : HasDerivAt (fun th ↦ (-3) * tt * cos th + UU * (1 - sin th) * (2 + sin th) / 3) _ th :=
    ((hasDerivAt_id' _).cos.const_mul ((-3) * tt)).fun_add (((((hasDerivAt_id' _).sin.const_sub 1).const_mul UU).fun_mul ((hasDerivAt_id' _).sin.const_add 2)).div_const 3)
  rw [hder.deriv]
  ring

end EnergyOfACoplanarSpinDeterminant
